import Mathlib

/-!
# An electron in nuclear and uniform magnetic fields: the contact-term integrand and the paramagnetic shift

A nonrelativistic electron is treated in SI-based atomic units; al is the fine-structure constant α. A point nucleus at the origin has magnetic moment m = (0, 0, mz) and vector potential A = α² m × r/r³, where r = (x, y, z) has length rr and direction n. The integral of n × A over a sphere around the nucleus fixes the Fermi contact term.

For the second theorem the moment is zero and the electron is bound harmonically with angular frequency w = ω. A uniform field of strength B points along z, with gauge origin at (d, 0, 0). The orbital Zeeman term couples the ground state ψₛ to ψᵧ = √(2ω) y ψₛ, lying ω higher at zero field, through the matrix element ⟨ψₛ|H|ψᵧ⟩ = i·vv, where vv = Bd√(ω/8). The theorems take x, y, z, al, w, B and d positive.
-/

open Real

namespace AnElectronInNuclearAndUniform

/-- For a nuclear moment along z, the z component of n × A times r², written as (x A_y − y A_x)·r, equals α²·mz·(x² + y²)/r². -/
theorem contact_surface_integrand_for_axial_moment (x y z al mz rr : ℝ) (hx : 0 < x) (hy : 0 < y) (hz : 0 < z) (hal : 0 < al)
    (err : rr = √(x ^ 2 + y ^ 2 + z ^ 2)) :
    (x * (al ^ 2 * (mz * x - 0 * z) / (√(x ^ 2 + y ^ 2 + z ^ 2)) ^ 3) - y * (al ^ 2 * (0 * z - mz * y) / (√(x ^ 2 + y ^ 2 + z ^ 2)) ^ 3)) * √(x ^ 2 + y ^ 2 + z ^ 2) = al ^ 2 * mz * (x ^ 2 + y ^ 2) / rr ^ 2 := by
  subst err
  field_simp
  ring

/-- With the coupling v = Bd√(ω/8) for a gauge origin displaced by d, the second-order paramagnetic shift −v²/ω equals −B²d²/8. -/
theorem paramagnetic_shift_from_displaced_gauge_origin (w B d vv : ℝ) (hw : 0 < w) (hB : 0 < B) (hd : 0 < d) (evv : vv = B * d * √(w / 8)) :
    (-vv ^ 2) / w = (-B ^ 2) * d ^ 2 / 8 := by
  subst evv
  field_simp
  rw [Real.sq_sqrt (by positivity)]
  ring

end AnElectronInNuclearAndUniform
